import Mathlib

/-!
# Elastic scattering of muons on electrons at rest

Unpolarised muons scatter elastically on free, unpolarised electrons at rest. Both are point-like Dirac fermions exchanging one photon; ħ = c = 1.

The electron mass is ma, the muon mass mb, and Sv = ma² + mb². With four-momenta k, k′ (electron) and P, P′ (muon) before and after the collision, sv = (k+P)², tv = (k−k′)² and uv = (k−P′)². Physically tv ≤ 0; the identities containing tv are stated for tv > 0. The spin-averaged squared amplitude is e⁴/tv² times the contraction of the electron and muon spin tensors.

In the laboratory, ev is the incoming muon's total energy, p² = ev² − mb² its squared momentum, and tk the recoil electron's kinetic energy; s = ma² + mb² + 2·ma·ev is the value of sv. The recoil spectrum is dσ/dtk = C·G/tk², with C independent of tk and G a dimensionless factor.
-/

open Real

namespace ElasticScatteringOfMuonsOnElectrons

/-- For positive masses and positive sv, tv and uv, the contraction of the electron and muon spin tensors, with its scalar products written in these invariants, equals 2[(sv − S)² + (uv − S)² + 2·tv·S], where S = ma² + mb². -/
theorem spin_tensor_contraction_in_mandelstam_variables (ma mb sv tv uv : ℝ) (hma : 0 < ma) (hmb : 0 < mb) (hsv : 0 < sv) (htv : 0 < tv)
    (huv : 0 < uv) :
    4 * (2 * ((sv - ma ^ 2 - mb ^ 2) / 2) ^ 2 + 2 * ((ma ^ 2 + mb ^ 2 - uv) / 2) ^ 2 + tv * (ma ^ 2 - tv / 2) + tv * (mb ^ 2 - tv / 2) + tv ^ 2) = 2 * ((sv - ma ^ 2 - mb ^ 2) ^ 2 + (uv - ma ^ 2 - mb ^ 2) ^ 2 + 2 * tv * (ma ^ 2 + mb ^ 2)) := by
  ring

/-- For positive sv, tv and Sv, the bracket of the squared amplitude, with uv − Sv replaced by Sv − sv − tv, equals 2[(sv − Sv)² + sv·tv + tv²/2]. -/
theorem amplitude_bracket_with_u_eliminated (sv tv Sv : ℝ) (hsv : 0 < sv) (htv : 0 < tv) (hSv : 0 < Sv) :
    (sv - Sv) ^ 2 + (Sv - sv - tv) ^ 2 + 2 * tv * Sv = 2 * ((sv - Sv) ^ 2 + sv * tv + tv ^ 2 / 2) := by
  ring

/-- The recoil electron's squared momentum tk(tk + 2·ma) minus its squared longitudinal momentum (ev + ma)²·tk²/p² equals 2·ma·tk − s·tk²/p². This is its squared transverse momentum. -/
theorem recoil_transverse_momentum_squared (ma mb tk ev : ℝ) (hma : 0 < ma) (hmb : 0 < mb) (htk : 0 < tk) (hev : 0 < ev)
    (hne : ev ^ 2 - mb ^ 2 ≠ 0) :
    tk * (tk + 2 * ma) - (ev + ma) ^ 2 * tk ^ 2 / (ev ^ 2 - mb ^ 2) = 2 * ma * tk - (ma ^ 2 + mb ^ 2 + 2 * ma * ev) * tk ^ 2 / (ev ^ 2 - mb ^ 2) := by
  field_simp
  ring

/-- With the outgoing muon's squared momentum p′² = (ev − tk)² − mb² and squared transverse momentum p⊥² = 2·ma·tk − s·tk²/p², the difference ma²·p′² − mb²·p⊥² equals [ma·p² − (ma·ev + mb²)·tk]²/p². -/
theorem muon_deflection_difference_as_square_over_p_squared (ma mb tk ev : ℝ) (hma : 0 < ma) (hmb : 0 < mb) (htk : 0 < tk) (hev : 0 < ev)
    (hne : ev ^ 2 - mb ^ 2 ≠ 0) :
    ma ^ 2 * ((ev - tk) ^ 2 - mb ^ 2) - mb ^ 2 * (2 * ma * tk - (ma ^ 2 + mb ^ 2 + 2 * ma * ev) * tk ^ 2 / (ev ^ 2 - mb ^ 2)) = (ma * (ev ^ 2 - mb ^ 2) - (ma * ev + mb ^ 2) * tk) ^ 2 / (ev ^ 2 - mb ^ 2) := by
  field_simp
  ring

/-- The Mott factor 1 − mb²·tk/(2·ma·ev²) minus the full factor G = 1 − s·tk/(2·ma·ev²) + tk²/(2·ev²) of the recoil spectrum equals (tk/ev)·[1 − (tk − ma)/(2·ev)]. -/
theorem mott_factor_minus_full_factor (ma mb tk ev : ℝ) (hma : 0 < ma) (hmb : 0 < mb) (htk : 0 < tk) (hev : 0 < ev) :
    1 - mb ^ 2 * tk / (2 * ma * ev ^ 2) - (1 - (ma ^ 2 + mb ^ 2 + 2 * ma * ev) * tk / (2 * ma * ev ^ 2) + tk ^ 2 / (2 * ev ^ 2)) = tk / ev * (1 - (tk - ma) / (2 * ev)) := by
  field_simp
  ring

end ElasticScatteringOfMuonsOnElectrons
